import Mathlib

/-!
# Flow through a membrane with lognormal pores: Poiseuille flow and the shifted Gaussian

A membrane has straight, parallel, circular pores with lognormally distributed diameters. An incompressible Newtonian liquid crosses them in steady, laminar, fully developed flow without wall slip. The penetration of dilute spheres, retained by sieving alone, is the fraction of the flow passing through pores wider than the spheres.

Dp is a pore's diameter, ell its length, visc the viscosity and G the pressure difference across the pore. The velocity at distance r from the axis is u(r) = G/(4·visc·ell)·(Dp²/4 − r²). The variable x = ln(Dp/d_g), with d_g the number-median pore diameter, is normally distributed with mean zero and standard deviation w. Weighting pores by the k-th power of their diameter multiplies this Gaussian by a factor proportional to exp(k·x); weighting by flow corresponds to k = 4. Dp, ell, visc, G, w and k are positive.
-/

open Real

namespace FlowThroughAMembraneWithLognormal

/-- The parabolic velocity profile is zero at the pore wall, r = Dp/2, so it satisfies the no-slip condition. -/
theorem poiseuille_velocity_vanishes_at_wall (Dp G visc ell : ℝ) (hDp : 0 < Dp) (hG : 0 < G) (hvisc : 0 < visc) (hell : 0 < ell) :
    G / (4 * visc * ell) * (Dp ^ 2 / 4 - (Dp / 2) ^ 2) = 0 := by
  ring

/-- The expression π·G/(2·visc·ell)·(Dp⁴/32 − Dp⁴/64), which results from integrating the velocity over the pore's cross-section, simplifies to the Hagen–Poiseuille flow rate π·G·Dp⁴/(128·visc·ell). -/
theorem flow_rate_terms_combine_to_hagen_poiseuille (Dp G visc ell : ℝ) (hDp : 0 < Dp) (hG : 0 < G) (hvisc : 0 < visc) (hell : 0 < ell) :
    π * G / (2 * visc * ell) * (Dp ^ 4 / 32 - Dp ^ 4 / 64) = π * G * Dp ^ 4 / (128 * visc * ell) := by
  ring

/-- The exponent k·x − x²/(2w²) of the pore distribution weighted by the k-th power of the diameter equals the constant k²w²/2 plus the exponent of a Gaussian of the same width w centred at x = k·w². -/
theorem weighted_lognormal_exponent_completed_square (w k x : ℝ) (hw : 0 < w) (hk : 0 < k) :
    k * x - x ^ 2 / (2 * w ^ 2) = k ^ 2 * w ^ 2 / 2 - (x - k * w ^ 2) ^ 2 / (2 * w ^ 2) := by
  field_simp
  ring

end FlowThroughAMembraneWithLognormal
